import Mathlib

/-!
# Dose matching across a layer boundary: phosphorus implanted through polycrystalline Si into SiO₂

Phosphorus is implanted through a polycrystalline Si layer of thickness ts into SiO₂; xs is the depth below the top surface. In either material alone, the profile is taken as Gaussian, normalised to the dose on the whole line, with projected range Ra and straggle (standard deviation) sa in Si, and Rb and sb in SiO₂. By assumption, the oxide leaves the profile above it unchanged, and for ions crossing the boundary the Si acts like oxide stopping the same dose, of thickness Rb + (ts − Ra)·sb/sa. A Monte Carlo rule draws a standard normal number z and places the ion at depth Ra + sa·z if z < (ts − Ra)/sa, otherwise at ts + sb·(z − (ts − Ra)/sa). Concentration profiles appear without their common factor dose/√(2π).
-/

open Real

namespace DoseMatchingAcrossALayerBoundary

/-- The equivalent depth in bare oxide, xs − ts + Rb + (ts − Ra)·sb/sa, measured from Rb in units of sb, equals the boundary value (ts − Ra)/sa plus the distance below the boundary in units of sb. -/
theorem standardised_equivalent_oxide_depth (xs ts Ra Rb sa sb : ℝ) (hxs : 0 < xs) (hts : 0 < ts) (hRa : 0 < Ra) (hRb : 0 < Rb)
    (hsa : 0 < sa) (hsb : 0 < sb) :
    (xs - ts + Rb + (ts - Ra) * sb / sa - Rb) / sb = (ts - Ra) / sa + (xs - ts) / sb := by
  field_simp
  ring

/-- At the threshold z = (ts − Ra)/sa, the Si branch Ra + sa·z of the sampling rule gives the boundary depth ts. -/
theorem silicon_sampling_branch_meets_boundary (ts Ra sa : ℝ) (hts : 0 < ts) (hRa : 0 < Ra) (hsa : 0 < sa) :
    Ra + sa * ((ts - Ra) / sa) = ts := by
  field_simp
  ring

/-- The Gaussian profile of the Si layer at the sampled depth Ra + sa·z, multiplied by the derivative of that depth with respect to z, equals exp(−z²/2). -/
theorem silicon_profile_times_jacobian_eq_standard_gaussian (z Ra sa : ℝ) (hRa : 0 < Ra) (hsa : 0 < sa) :
    exp ((-(Ra + sa * z - Ra) ^ 2) / (2 * sa ^ 2)) / sa * deriv (fun z ↦ Ra + sa * z) z = exp ((-z ^ 2) / 2) := by
  have hder : HasDerivAt (fun z ↦ Ra + sa * z) _ z :=
    ((hasDerivAt_id' _).const_mul sa).const_add Ra
  rw [hder.deriv]
  grind

/-- The oxide profile, shifted by dose matching and evaluated at the sampled depth ts + sb·(z − (ts − Ra)/sa), multiplied by the derivative of that depth with respect to z, equals exp(−z²/2). -/
theorem shifted_oxide_profile_times_jacobian_eq_standard_gaussian (z ts Ra sa sb : ℝ) (hts : 0 < ts) (hRa : 0 < Ra) (hsa : 0 < sa) (hsb : 0 < sb) :
    exp ((-(ts + sb * (z - (ts - Ra) / sa) - ts + (ts - Ra) * sb / sa) ^ 2) / (2 * sb ^ 2)) / sb * deriv (fun z ↦ ts + sb * (z - (ts - Ra) / sa)) z = exp ((-z ^ 2) / 2) := by
  have hder : HasDerivAt (fun z ↦ ts + sb * (z - (ts - Ra) / sa)) _ z :=
    (((hasDerivAt_id' _).sub_const ((ts - Ra) / sa)).const_mul sb).const_add ts
  rw [hder.deriv]
  grind

end DoseMatchingAcrossALayerBoundary
